import Mathlib

/-!
# One particle–hole mode in the direct random-phase approximation

In the direct random-phase approximation, a single particle–hole pair is treated as a boson b, with the Hartree–Fock determinant as its vacuum and Hamiltonian H = A b†b + ½B(b†b† + bb). Exchange is dropped, so A = Δ + K and B = K, with Δ the pair energy and K the Coulomb matrix element. The normal mode Xb − Yb† has energy ω, normalisation X² − Y² = 1 and amplitude ratio T = Y/X.

The coupling is g = K/Δ > 0. The hypotheses supply closed forms for the other symbols: rg = √(1 + 2g) is ω/Δ; Tg is T, the ring coupled-cluster doubles amplitude; Eg is the correlation energy divided by Δ; and Yg is the square Y², which measures how far the mode operator fails to annihilate the determinant.
-/

open Real

namespace OneParticleHoleModeInThe

/-- The amplitude Tg = −(rg − 1)/(rg + 1) satisfies g(1 + Tg²) = −2(1 + g)Tg, which is the one-mode Riccati equation B + 2AT + BT² = 0 in units of Δ. -/
theorem amplitude_solves_riccati_equation (g rg Tg : ℝ) (hg : 0 < g) (erg : rg = √(1 + 2 * g)) (eTg : Tg = (-(rg - 1)) / (rg + 1)) :
    g * (1 + Tg ^ 2) = (-2) * (1 + g) * Tg := by
  subst eTg erg
  grind

/-- The ring coupled-cluster energy ½BT, which is g·Tg/2 in units of Δ, equals the closed form Eg = −(rg − 1)²/4. -/
theorem coupled_cluster_energy_eq_closed_form (g rg Eg Tg : ℝ) (hg : 0 < g) (erg : rg = √(1 + 2 * g)) (eEg : Eg = (-(rg - 1) ^ 2) / 4)
    (eTg : Tg = (-(rg - 1)) / (rg + 1)) :
    g * Tg / 2 = Eg := by
  subst eTg eEg erg
  grind

/-- The plasmon formula ½(ω − A), which is (rg − 1 − g)/2 in units of Δ, equals the closed form Eg = −(rg − 1)²/4. -/
theorem plasmon_formula_eq_closed_form (g rg Eg : ℝ) (hg : 0 < g) (erg : rg = √(1 + 2 * g)) (eEg : Eg = (-(rg - 1) ^ 2) / 4) :
    (rg - 1 - g) / 2 = Eg := by
  subst eEg erg
  grind

/-- Provided 1 − Tg² ≠ 0, the expression Tg²/(1 − Tg²) for the squared amplitude Y² of the normalised mode equals the closed form Yg = (rg − 1)²/(4·rg). -/
theorem squared_y_amplitude_eq_closed_form (g rg Tg Yg : ℝ) (hg : 0 < g) (hne : 1 - Tg ^ 2 ≠ 0) (erg : rg = √(1 + 2 * g))
    (eTg : Tg = (-(rg - 1)) / (rg + 1)) (eYg : Yg = (rg - 1) ^ 2 / (4 * rg)) :
    Tg ^ 2 / (1 - Tg ^ 2) = Yg := by
  subst eYg eTg erg
  grind

end OneParticleHoleModeInThe
